import Mathlib

/-!
# Linearised macrospin switching and the fit of its threshold currents

A single macrospin with easy axis z is subject to a field along z and a spin-transfer torque from a current spin-polarised along z, without thermal noise. The z component x of its unit magnetisation is taken to change at the rate dx/dt = g(1 − x²)(al(Bt + Bk x) − bI)/(1 + al²). Here al is the damping, g the gyromagnetic ratio, Bt the applied plus stray field, Bk the anisotropy field including demagnetisation, and bI the strength of the spin-transfer torque as a field, positive when the current favours −z. Fields are flux densities, and all five constants are positive.

At a given applied field, the up and down states lose stability at two threshold currents, with measured half-sum uu and half-difference ww (up minus down). The model values of these thresholds are ff + ii and ff − ii, where ii is the critical current at zero total field and ff the midpoint.
-/

open Real

namespace LinearisedMacrospinSwitchingAndTheFit

/-- At the up state x = 1, the derivative of the rate dx/dt with respect to x is −2 al g Bk (1 + h − i)/(1 + al²), where h = Bt/Bk is the reduced field and i = bI/(al Bk) the reduced current. -/
theorem deriv_rate_at_up_state (al g Bt Bk bI : ℝ) (hal : 0 < al) (hg : 0 < g) (hBt : 0 < Bt) (hBk : 0 < Bk)
    (hbI : 0 < bI) :
    deriv (fun x ↦ g * (1 - x ^ 2) * (al * (Bt + Bk * x) - bI) / (1 + al ^ 2)) 1 = (-2) * al * g * Bk * (1 + Bt / Bk - bI / (al * Bk)) / (1 + al ^ 2) := by
  have hder : HasDerivAt (fun x ↦ g * (1 - x ^ 2) * (al * (Bt + Bk * x) - bI) / (1 + al ^ 2)) _ 1 :=
    (((((hasDerivAt_id' _).fun_pow 2).const_sub 1).const_mul g).fun_mul (((((hasDerivAt_id' _).const_mul Bk).const_add Bt).const_mul al).sub_const bI)).div_const (1 + al ^ 2)
  rw [hder.deriv]
  field_simp
  ring

/-- At the down state x = −1, the derivative of the rate dx/dt with respect to x is −2 al g Bk (i − h + 1)/(1 + al²), where h = Bt/Bk is the reduced field and i = bI/(al Bk) the reduced current. -/
theorem deriv_rate_at_down_state (al g Bt Bk bI : ℝ) (hal : 0 < al) (hg : 0 < g) (hBt : 0 < Bt) (hBk : 0 < Bk)
    (hbI : 0 < bI) :
    deriv (fun x ↦ g * (1 - x ^ 2) * (al * (Bt + Bk * x) - bI) / (1 + al ^ 2)) (-1) = (-2) * al * g * Bk * (bI / (al * Bk) - Bt / Bk + 1) / (1 + al ^ 2) := by
  have hder : HasDerivAt (fun x ↦ g * (1 - x ^ 2) * (al * (Bt + Bk * x) - bI) / (1 + al ^ 2)) _ (-1) :=
    (((((hasDerivAt_id' _).fun_pow 2).const_sub 1).const_mul g).fun_mul (((((hasDerivAt_id' _).const_mul Bk).const_add Bt).const_mul al).sub_const bI)).div_const (1 + al ^ 2)
  rw [hder.deriv]
  field_simp
  ring

/-- At one applied field, the squared residuals of the two threshold currents add up to twice the squared residual of their half-sum plus twice the squared residual of their half-difference. -/
theorem sum_sq_residuals_eq_half_sum_add_half_difference (uu ww ff ii : ℝ) :
    (uu + ww - ii - ff) ^ 2 + (uu - ww + ii - ff) ^ 2 = 2 * (uu - ff) ^ 2 + 2 * (ww - ii) ^ 2 := by
  ring

end LinearisedMacrospinSwitchingAndTheFit
